import Mathlib

/-!
# Iron segregation between two boron-doped regions of silicon

Two boron-doped regions of one silicon crystal, 1 (heavily doped) and 2 (lightly doped), exchange iron and electrons until equilibrium at uniform temperature. Dilute iron is present as neutral Fe⁰, as Fe⁺ and as neutral FeB pairs. Boron is fully ionised, carriers obey Boltzmann statistics, and [Fe⁰] is the same in both regions.

In a region, x is the hole concentration and n the boron concentration. The factor v, equal in both regions, is defined by [Fe⁺]/[Fe⁰] = v·x, and the pairing constant k by [FeB] = k·n·[Fe⁺]. Total dissolved iron divided by [Fe⁰] is then 1 + v·x·(1 + k·n). The quantities b1 and b2 are the values of x·(1 + k·n) in regions 1 and 2. The segregation coefficient, total iron concentration in region 1 over that in region 2, is (1 + v·b1)/(1 + v·b2).
-/

open Real

namespace IronSegregationBetweenTwoBoronDoped

/-- The derivative of the segregation coefficient with respect to the ionisation factor v, at fixed b1 and b2, is (b1 − b2)/(1 + v·b2)². -/
theorem segregation_coefficient_deriv_ionisation_factor (v b1 b2 : ℝ) (hv : 0 < v) (hb1 : 0 < b1) (hb2 : 0 < b2) :
    deriv (fun v ↦ (1 + v * b1) / (1 + v * b2)) v = (b1 - b2) / (1 + v * b2) ^ 2 := by
  have hder : HasDerivAt (fun v ↦ (1 + v * b1) / (1 + v * b2)) _ v :=
    (((hasDerivAt_id' _).mul_const b1).const_add 1).fun_div (((hasDerivAt_id' _).mul_const b2).const_add 1) (by positivity)
  rw [hder.deriv]
  ring

/-- In one region, the logarithm of the ratio of total dissolved iron to neutral iron has the derivative n/(1/(v·x) + 1 + k·n) with respect to the pairing constant k, at fixed v, hole concentration and boron concentration. -/
theorem log_total_to_neutral_iron_deriv_pairing_constant (x v k n : ℝ) (hx : 0 < x) (hv : 0 < v) (hk : 0 < k) (hn : 0 < n) :
    deriv (fun k ↦ log (1 + v * x * (1 + k * n))) k = n / (1 / (v * x) + 1 + k * n) := by
  have hder : HasDerivAt (fun k ↦ log (1 + v * x * (1 + k * n))) _ k :=
    (((((hasDerivAt_id' _).mul_const n).const_add 1).const_mul (v * x)).const_add 1).log (by positivity)
  rw [hder.deriv]
  field_simp
  ring

end IronSegregationBetweenTwoBoronDoped
